import Mathlib

/-!
# Speed of a dopant diffusion front with concentration-dependent diffusivity

A dopant diffuses into an undoped half-space whose surface is held at concentration Cs from time zero. Here x is the depth and tt the elapsed time. The diffusivity at concentration C is Dd·(C/Cs)^m, where Dd is the diffusivity at the surface concentration and the exponent m is positive; m = 1 is the model assumed for extrinsic arsenic in silicon.

Two results of the similarity solution are taken as given. First, the profile ends at the front depth xs = ef·√(Dd·tt), where ef is a positive dimensionless constant that depends on m alone. Second, close behind the front the concentration follows the edge law (C/Cs)^m ≈ m·xs·(xs − x)/(2·Dd·tt). The front speed is the derivative of ef·√(Dd·tt) with respect to tt. The quantities x, tt and Dd are positive.
-/

open Real

namespace SpeedOfADopantDiffusionFront

/-- The front at depth xs = ef·√(Dd·tt) advances at the speed xs/(2·tt). -/
theorem front_speed_eq_depth_div_twice_time (Dd tt ef xs : ℝ) (hDd : 0 < Dd) (htt : 0 < tt) (hef : 0 < ef)
    (exs : xs = ef * √(Dd * tt)) :
    deriv (fun tt ↦ ef * √(Dd * tt)) tt = xs / (2 * tt) := by
  subst exs
  have hder : HasDerivAt (fun tt ↦ ef * √(Dd * tt)) _ tt :=
    (((hasDerivAt_id' _).const_mul Dd).sqrt (by positivity)).const_mul ef
  rw [hder.deriv]
  grind

/-- The derivative with respect to depth x of the edge-law expression for (C/Cs)^m, multiplied by −Dd/m, equals the front speed. -/
theorem scaled_edge_law_gradient_eq_front_speed (m x Dd tt ef : ℝ) (hm : 0 < m) (hx : 0 < x) (hDd : 0 < Dd) (htt : 0 < tt) (hef : 0 < ef) :
    (-Dd) * deriv (fun x ↦ m * (ef * √(Dd * tt)) * (ef * √(Dd * tt) - x) / (2 * Dd * tt)) x / m = deriv (fun tt ↦ ef * √(Dd * tt)) tt := by
  have hder1 : HasDerivAt (fun x ↦ m * (ef * √(Dd * tt)) * (ef * √(Dd * tt) - x) / (2 * Dd * tt)) _ x :=
    (((hasDerivAt_id' _).const_sub (ef * √(Dd * tt))).const_mul (m * (ef * √(Dd * tt)))).div_const (2 * Dd * tt)
  have hder2 : HasDerivAt (fun tt ↦ ef * √(Dd * tt)) _ tt :=
    (((hasDerivAt_id' _).const_mul Dd).sqrt (by positivity)).const_mul ef
  rw [hder1.deriv, hder2.deriv]
  grind

end SpeedOfADopantDiffusionFront
